import Mathlib

/-!
# Strains in an elastic half-space heated by a sinusoidal surface flux

A mirror is modelled as a homogeneous, isotropic, linearly elastic half-space with a traction-free surface; x runs along the surface and z is the depth. It has expansion coefficient al, thermal conductivity ka, Young's modulus Ym and Poisson ratio nu. An absorbed flux q0·cos(kx), with amplitude q0 and wavenumber k, is conducted into the depth. The steady temperature rise is taken as Tf = q0/(ka·k)·exp(−kz)·cos(kx), and the normal stress along the other surface direction y as syy = −Ym·al·Tf. The trial displacement has components u_x = A·exp(−kz)·sin(kx), u_y = 0 and u_z = −A·exp(−kz)·cos(kx), with amplitude A = (1 + nu)·al·q0/(ka·k²). The theorems compare its strains with Hooke's law including thermal expansion, with syy as the only nonzero stress. They assume that x, z, k, q0, al, ka, Ym and nu are positive.
-/

open Real

namespace StrainsInAnElasticHalfSpace

/-- The normal strain ∂u_x/∂x of the trial displacement equals the Poisson strain −nu·syy/Ym plus the thermal strain al·Tf. -/
theorem lateral_strain_matches_hooke_law (x z k q0 al ka Ym nu Tf syy : ℝ) (hx : 0 < x) (hz : 0 < z) (hk : 0 < k) (hq0 : 0 < q0)
    (hal : 0 < al) (hka : 0 < ka) (hYm : 0 < Ym) (hnu : 0 < nu)
    (eTf : Tf = q0 / (ka * k) * exp ((-k) * z) * cos (k * x)) (esyy : syy = (-Ym) * al * Tf) :
    deriv (fun x ↦ (1 + nu) * al * q0 / (ka * k ^ 2) * exp ((-k) * z) * sin (k * x)) x = (-nu) * syy / Ym + al * Tf := by
  subst esyy eTf
  have hder : HasDerivAt (fun x ↦ (1 + nu) * al * q0 / (ka * k ^ 2) * exp ((-k) * z) * sin (k * x)) _ x :=
    ((hasDerivAt_id' _).const_mul k).sin.const_mul ((1 + nu) * al * q0 / (ka * k ^ 2) * exp ((-k) * z))
  rw [hder.deriv]
  field_simp
  ring

/-- The normal strain ∂u_z/∂z of the trial displacement equals the Poisson strain −nu·syy/Ym plus the thermal strain al·Tf. -/
theorem depth_strain_matches_hooke_law (x z k q0 al ka Ym nu Tf syy : ℝ) (hx : 0 < x) (hz : 0 < z) (hk : 0 < k) (hq0 : 0 < q0)
    (hal : 0 < al) (hka : 0 < ka) (hYm : 0 < Ym) (hnu : 0 < nu)
    (eTf : Tf = q0 / (ka * k) * exp ((-k) * z) * cos (k * x)) (esyy : syy = (-Ym) * al * Tf) :
    deriv (fun z ↦ (-((1 + nu) * al * q0 / (ka * k ^ 2))) * exp ((-k) * z) * cos (k * x)) z = (-nu) * syy / Ym + al * Tf := by
  subst esyy eTf
  have hder : HasDerivAt (fun z ↦ (-((1 + nu) * al * q0 / (ka * k ^ 2))) * exp ((-k) * z) * cos (k * x)) _ z :=
    (((hasDerivAt_id' _).const_mul (-k)).exp.const_mul (-((1 + nu) * al * q0 / (ka * k ^ 2)))).mul_const (cos (k * x))
  rw [hder.deriv]
  field_simp
  ring

/-- The trial displacement has no shear strain in the x–z plane: ∂u_x/∂z + ∂u_z/∂x = 0. -/
theorem xz_shear_strain_vanishes (x z k q0 al ka nu : ℝ) (hx : 0 < x) (hz : 0 < z) (hk : 0 < k) (hq0 : 0 < q0)
    (hal : 0 < al) (hka : 0 < ka) (hnu : 0 < nu) :
    deriv (fun z ↦ (1 + nu) * al * q0 / (ka * k ^ 2) * exp ((-k) * z) * sin (k * x)) z + deriv (fun x ↦ (-((1 + nu) * al * q0 / (ka * k ^ 2))) * exp ((-k) * z) * cos (k * x)) x = 0 := by
  have hder1 : HasDerivAt (fun z ↦ (1 + nu) * al * q0 / (ka * k ^ 2) * exp ((-k) * z) * sin (k * x)) _ z :=
    (((hasDerivAt_id' _).const_mul (-k)).exp.const_mul ((1 + nu) * al * q0 / (ka * k ^ 2))).mul_const (sin (k * x))
  have hder2 : HasDerivAt (fun x ↦ (-((1 + nu) * al * q0 / (ka * k ^ 2))) * exp ((-k) * z) * cos (k * x)) _ x :=
    ((hasDerivAt_id' _).const_mul k).cos.const_mul ((-((1 + nu) * al * q0 / (ka * k ^ 2))) * exp ((-k) * z))
  rw [hder1.deriv, hder2.deriv]
  ring

end StrainsInAnElasticHalfSpace
